import Mathlib

/-!
# Hole collection from a particle track in a p⁺/n junction: funnel and diffusion

A track of uniform electron–hole pair density enters a reverse-biased p⁺/n junction at normal incidence. Depth x runs from the junction into the n-type drift layer of thickness ds; hs is the track length in that layer, ws the depletion width, rs the constant hole-to-electron mobility ratio and ls the hole diffusion length. The model assumes (1 + rs)·ws < hs < ds and no multiplication or injection. A collection length is collected charge divided by the track's hole charge per unit length.

In the prompt (funnel) phase, diffusion and recombination are neglected and the track's lower edge rises by rs·ws, leaving holes between depths ws and hs − rs·ws. These then diffuse, absorbed at x = ws and reflected at x = ds. A hole starting at depth x reaches the depletion edge with probability P(x) = cosh((ds − x)/ls) / cosh((ds − ws)/ls).
-/

open Real

namespace HoleCollectionFromAParticleTrack

/-- The derivative of the collection probability P(x) with respect to depth x vanishes at the reflecting back of the drift layer, x = ds. -/
theorem collection_probability_has_zero_slope_at_reflecting_boundary (ws ds ls : ℝ) (hws : 0 < ws) (hds : 0 < ds) (hls : 0 < ls) :
    deriv (fun x ↦ cosh ((ds - x) / ls) / cosh ((ds - ws) / ls)) ds = 0 := by
  have hder : HasDerivAt (fun x ↦ cosh ((ds - x) / ls) / cosh ((ds - ws) / ls)) _ ds :=
    (((hasDerivAt_id' _).const_sub ds).div_const ls).cosh.div_const (cosh ((ds - ws) / ls))
  rw [hder.deriv]
  norm_num

/-- The track length hs minus the length of the segment left for diffusion, from ws to hs − rs·ws, equals the prompt collection length (1 + rs)·ws. -/
theorem track_length_minus_remaining_segment_eq_prompt_length (ws hs rs : ℝ) (hws : 0 < ws) (hhs : 0 < hs) (hrs : 0 < rs) :
    hs - (hs - rs * ws - ws) = (1 + rs) * ws := by
  ring

end HoleCollectionFromAParticleTrack
